import Mathlib

/-!
# A metal on a compound semiconductor: free energy balances for the tie-line criterion

A metal M lies on a compound semiconductor AB at fixed temperature and pressure. Only bulk phases of fixed composition count: the elements, AB (the sole A–B compound), and binary compounds M_xA and M_yB, with x (y) moles of M per mole of A (B).

Free energies are counted from the pure elements. gC is the formation free energy per mole of AB; gA and gA2 are those of M–A phases per mole of A, gB and gB2 those of M–B phases per mole of B.

The reaction AB + (x+y)M → M_xA + M_yB proceeds by xi moles, starting from nC moles of AB.

A competing assembly holds al moles of AB, a1 and a2 moles of A at gA and gA2 respectively, b1 moles of B at gB, and the remaining a1+a2−b1 moles of B at gB2.
-/

open Real

namespace AMetalOnACompoundSemiconductor

/-- The Gibbs energy (nC − xi)·gC + xi·(gA + gB) of the reacting contact has the derivative gA + gB − gC with respect to the extent of reaction xi. -/
theorem gibbs_energy_slope_along_contact_reaction (nC xi gA gB gC : ℝ) (hnC : 0 < nC) (hxi : 0 < xi) :
    deriv (fun xi ↦ (nC - xi) * gC + xi * (gA + gB)) xi = gA + gB - gC := by
  have hder : HasDerivAt (fun xi ↦ (nC - xi) * gC + xi * (gA + gB)) _ xi :=
    (((hasDerivAt_id' _).const_sub nC).mul_const gC).fun_add ((hasDerivAt_id' _).mul_const (gA + gB))
  rw [hder.deriv]
  ring

/-- For an assembly of AB, two M–A phases and two M–B phases, the Gibbs energy minus that of the unreacted contact with al + a1 + a2 moles of AB is a sum of three terms. These are gA2 − gA times the amount a2, gB2 − gB times the amount a1 + a2 − b1, and gA + gB − gC times the amount a1 + a2 of AB consumed. -/
theorem assembly_excess_gibbs_energy_decomposition (a1 a2 b1 al gA gB gC gA2 gB2 : ℝ) (ha1 : 0 < a1) (ha2 : 0 < a2) (hb1 : 0 < b1)
    (hal : 0 < al) :
    al * gC + a1 * gA + a2 * gA2 + b1 * gB + (a1 + a2 - b1) * gB2 - (al + a1 + a2) * gC = a2 * (gA2 - gA) + (a1 + a2 - b1) * (gB2 - gB) + (a1 + a2) * (gA + gB - gC) := by
  ring

/-- For positive x and y, a mixture with the share (1 + x)/(2 + x + y) of its atoms in M_xA and (1 + y)/(2 + x + y) in M_yB has the atomic fraction (x + y)/(2 + x + y) of M. These are the shares at which the segment M_xA–M_yB crosses the segment M–AB in the Gibbs triangle. -/
theorem metal_fraction_at_tie_line_crossing (x y : ℝ) (hx : 0 < x) (hy : 0 < y) :
    (1 + x) / (2 + x + y) * x / (1 + x) + (1 + y) / (2 + x + y) * y / (1 + y) = (x + y) / (2 + x + y) := by
  field_simp

end AMetalOnACompoundSemiconductor
